# The Feshbach formula for the projected Green function, in any ring

Let P be idempotent, P² = P, and put Q = 1 − P. Let G be a two-sided inverse of M (for M = z − H, the Green function of the Hamiltonian H at the energy z), and let g = QgQ satisfy g(QMQ) = (QMQ)g = Q. Then PGP is the two-sided inverse, with unit P, of the Feshbach map F:

    F = PMP − PMgMP,    (PGP)F = F(PGP) = P.

Feshbach's projection formalism in scattering theory also covers unbounded Hamiltonians and energies approaching a continuum in the Q space, where the effective Hamiltonian can acquire an anti-Hermitian part; the theorem here is the algebraic identity alone, with the existence of g assumed.

In Lean 4 with Mathlib:

```lean
import Mathlib

open Matrix

namespace FeshbachPartitioning

noncomputable section

variable {R : Type*} [Ring R]
```

Q: I see a ring and no Hilbert space. My derivation uses blocks. I multiply MG = 1 by P on the right, insert 1 = P + Q between M and G, and project on the left with P and with Q:

    PMP·PGP + PMQ·QGP = P,
    QMP·PGP + QMQ·QGP = 0.

The second line gives QGP = −(QMQ)⁻¹ QMP·PGP, and substituting it into the first gives (PMP − PMQ(QMQ)⁻¹QMP)·PGP = P. Where are my subspaces in `R`?

A: Apart from the two inverses, G and (QMQ)⁻¹, your derivation used only sums, products and P² = P. So `R` is any ring with unit, not assumed commutative. Square matrices, bounded operators on a Hilbert space and all linear maps on a vector space are instances. A subspace enters through its projector, and the operators acting within it are the elements of the form ExE. No adjoint appears, so P may be oblique and M need not be Hermitian.

Q: My (QMQ)⁻¹ is an inverse on the Q space. On the whole space QMQ is singular unless P = 0.

A: That is why the inverse is a relation and not a function. `IsCornerInverse E a x` has three fields: `mem` says x = ExE, and `inv_mul` and `mul_inv` say xa = E and ax = E. The projector E takes the role of the identity on its block. Your (QMQ)⁻¹, extended by zero on the P space, is a g with `IsReducedInverse P M g`, which is the same relation for E = 1 − P and a = QMQ.

```lean
/-- `x` lies in the block `E R E` and is a two-sided inverse of `a` with `E` as the unit. -/
structure IsCornerInverse (E a x : R) : Prop where
  mem : E * x * E = x
  inv_mul : x * a = E
  mul_inv : a * x = E

/-- `g` is the reduced Green function: with `Q = 1 - P`, it satisfies `g = Q g Q` and
`g (Q M Q) = (Q M Q) g = Q`. -/
abbrev IsReducedInverse (P M g : R) : Prop :=
  IsCornerInverse (1 - P) ((1 - P) * M * (1 - P)) g
```

Q: Is the field `mem` doing any work? The two products already look like the definition of an inverse.

A: It is needed. Take P = diag(1, 0) and M with rows (3, 1) and (1, 1), so that QMQ = Q. The identity matrix in place of g satisfies both product equations but is not of the form QgQ. It gives PMP − PM²P = diag(3 − 10, 0), while PGP = diag(1/2, 0), so the formula fails.

Q: Your F has no Q in the second term, and there are two objects I did not use.

A: Since g = QgQ, the term PMgMP equals PMQ·g·QMP, which is yours. The two other objects are wave operators,

    Ω = (1 − gM)P,    Ω' = P(1 − Mg),

written `waveRight` and `waveLeft`. Your formula for QGP says GP = PGP − gM·PGP = Ω·PGP, so Ω is the map you used implicitly: it adds the Q component to an object in the P space, which is called the model space. The last definition fixes the sign convention H_eff = PHP + PHgHP, which belongs to M = z − H. All four are polynomials in their arguments, so no division is hidden in them.

```lean
/-- The Feshbach map `F = P M P - P M g M P`. -/
def feshbachMap (P M g : R) : R := P * M * P - P * M * g * M * P

/-- The right wave operator `Ω = (1 - g M) P`. -/
def waveRight (P M g : R) : R := (1 - g * M) * P

/-- The left wave operator `Ω' = P (1 - M g)`. -/
def waveLeft (P M g : R) : R := P * (1 - M * g)

/-- The effective Hamiltonian `H_eff = P H P + P H g H P`. -/
def effectiveHamiltonian (P H g : R) : R := P * H * P + P * H * g * H * P
```

Q: Then take me through the proof with these operators, one step at a time.

A: The first step is absorption. If E² = E and x = ExE, then

    Ex = E·ExE = ExE = x,    xE = ExE·E = ExE = x.

The two `calc` chains are these two lines.

```lean
/-- For an idempotent `E`, an inverse in the block of `E` is unchanged by multiplication with
`E` from either side. -/
theorem IsCornerInverse.absorb {E a x : R} (hE : E * E = E) (h : IsCornerInverse E a x) :
    E * x = x ∧ x * E = x := by
  constructor
  · calc E * x = E * (E * x * E) := by rw [h.mem]
      _ = (E * E) * x * E := by simp only [mul_assoc]
      _ = x := by rw [hE, h.mem]
  · calc x * E = (E * x * E) * E := by rw [h.mem]
      _ = E * x * (E * E) := by simp only [mul_assoc]
      _ = x := by rw [hE, h.mem]
```

From P² = P follows Q² = 1 − 2P + P² = Q, which is `hQ`, so Qg = g and gQ = g. Then

    Pg = g − Qg = 0,    gP = g − gQ = 0,
    gMQ = gQ·MQ = g(QMQ) = Q,    QMg = QM·Qg = (QMQ)g = Q.

Each goal is closed by `linear_combination (norm := noncomm_ring)`. It is handed a sum of known equations, each multiplied on the left or right by stated factors, and it checks that the goal minus that sum vanishes on expansion with the order of factors kept. For gMQ = Q the sum is `hl + h2.symm * M * (1 - P)`: the equation g(QMQ) = Q, plus g = gQ multiplied on the right by MQ.

```lean
/-- The reduced Green function is annihilated by `P` on both sides, and `g M Q = Q M g = Q`. -/
theorem reduced_relations {P M g : R} (hP : P * P = P) (hg : IsReducedInverse P M g) :
    P * g = 0 ∧ g * P = 0 ∧ g * M * (1 - P) = 1 - P ∧ (1 - P) * M * g = 1 - P := by
  have hQ : (1 - P) * (1 - P) = 1 - P := by
    linear_combination (norm := noncomm_ring) hP
  obtain ⟨h1, h2⟩ := IsCornerInverse.absorb hQ hg
  have hl := hg.inv_mul
  have hr := hg.mul_inv
  refine ⟨?_, ?_, ?_, ?_⟩
  · linear_combination (norm := noncomm_ring) h1.symm
  · linear_combination (norm := noncomm_ring) h2.symm
  · linear_combination (norm := noncomm_ring) hl + h2.symm * M * (1 - P)
  · linear_combination (norm := noncomm_ring) hr + (1 - P) * M * h1.symm
```

The second step gives four relations for the wave operators:

    PΩ = P² − Pg·MP = P,
    Ω'P = P² − PM·gP = P,
    ΩP + gM = (1 − gM)P + gM = P + gMQ = P + Q = 1,
    PΩ' + Mg = P(1 − Mg) + Mg = P + QMg = P + Q = 1.

The first says that Ω leaves the model-space component unchanged, which is intermediate normalisation.

```lean
/-- The wave operators satisfy `P Ω = P`, `Ω' P = P`, `Ω P + g M = 1` and `P Ω' + M g = 1`. -/
theorem wave_relations {P M g : R} (hP : P * P = P) (hg : IsReducedInverse P M g) :
    P * waveRight P M g = P ∧ waveLeft P M g * P = P ∧
      waveRight P M g * P + g * M = 1 ∧ P * waveLeft P M g + M * g = 1 := by
  obtain ⟨a, b, c, d⟩ := reduced_relations hP hg
  unfold waveRight waveLeft
  refine ⟨?_, ?_, ?_, ?_⟩
  · linear_combination (norm := noncomm_ring) hP + a.symm * M * P
  · linear_combination (norm := noncomm_ring) hP + P * M * b.symm
  · linear_combination (norm := noncomm_ring) (1 - g * M) * hP + c
  · linear_combination (norm := noncomm_ring) hP * (1 - M * g) + d
```

The third step is the factorisation. Subtract F from MΩ = MP − MgMP:

    MΩ − F = QMP − QMg·MP = QMP − QMP = 0.

This is the term `d.symm * M * P`, with `d` the relation QMg = Q. It plays the part of your second block equation. The mirror image,

    Ω'M − F = PMQ − PM·gMQ = PMQ − PMQ = 0,

uses gMQ = Q.

```lean
/-- The Feshbach map factorises through the wave operators: `M Ω = F` and `Ω' M = F`. -/
theorem wave_factorisation {P M g : R} (hP : P * P = P) (hg : IsReducedInverse P M g) :
    M * waveRight P M g = feshbachMap P M g ∧ waveLeft P M g * M = feshbachMap P M g := by
  obtain ⟨_, _, c, d⟩ := reduced_relations hP hg
  unfold waveRight waveLeft feshbachMap
  constructor
  · -- the `Q` component of `M Ω` cancels because `Q M g = Q`
    linear_combination (norm := noncomm_ring) d.symm * M * P
  · linear_combination (norm := noncomm_ring) P * M * c.symm
```

Q: So far G has not appeared. Read me the main statement and show where it enters.

A: The statement `feshbach_formula` takes four ring elements and four hypotheses: `hP` is P² = P, `hg` says g is the reduced Green function, and `hGM` and `hMG` say GM = 1 and MG = 1. The conclusion is `IsCornerInverse P (feshbachMap P M g) (P * G * P)`, which unfolds to three equations. The first, P(PGP)P = PGP, is P² = P used on each side. For the other two the proof records PF = F and FP = F as `hPF` and `hFP`, and then

    PGP·F = PG·F = PG·MΩ = PΩ = P,
    F·PGP = F·GP = Ω'M·GP = Ω'P = P.

The four summands in each of the last two tactic calls are the four equality signs of the corresponding line, in order. The first line uses only GM = 1 and the second only MG = 1. For finite square matrices over a field either implies the other, but in a general ring both have to be assumed.

```lean
/-- Feshbach formula: if `G` inverts `M`, the projected Green function `P G P` is the
two-sided inverse, with unit `P`, of `P M P - P M g M P`. -/
theorem feshbach_formula {P M G g : R} (hP : P * P = P) (hg : IsReducedInverse P M g)
    (hGM : G * M = 1) (hMG : M * G = 1) :
    IsCornerInverse P (feshbachMap P M g) (P * G * P) := by
  obtain ⟨p1, p2, _, _⟩ := wave_relations hP hg
  obtain ⟨f1, f2⟩ := wave_factorisation hP hg
  have hPF : P * feshbachMap P M g = feshbachMap P M g := by
    unfold feshbachMap
    linear_combination (norm := noncomm_ring) hP * (M * P - M * g * M * P)
  have hFP : feshbachMap P M g * P = feshbachMap P M g := by
    unfold feshbachMap
    linear_combination (norm := noncomm_ring) (P * M - P * M * g * M) * hP
  refine ⟨?_, ?_, ?_⟩
  · linear_combination (norm := noncomm_ring) hP * G * P * P + P * G * hP
  · -- `P G P F = P G F = P G M Ω = P Ω = P`
    linear_combination (norm := noncomm_ring)
      P * G * hPF + P * G * f1.symm + P * hGM * waveRight P M g + p1
  · -- `F P G P = F G P = Ω' M G P = Ω' P = P`
    linear_combination (norm := noncomm_ring)
      hFP * G * P + f2.symm * G * P + waveLeft P M g * hMG * P + p2
```

Q: You assume that g exists. Surely it does once M is invertible.

A: It need not. Take P = diag(1, 0) and M with rows (0, 1) and (1, 0). This M is its own inverse, but QMQ = 0, so no g satisfies g(QMQ) = Q. The conclusion is lost as well, because PGP = 0 cannot be an inverse with unit P of anything. For M = z − H the hypothesis excludes, in the matrix case, those z that are eigenvalues of the Q block of H.

Q: In practice I go the other way. I invert the small matrix F and want the full Green function from it.

A: That direction is proved too. Suppose f = PfP and fF = Ff = P, and set X = g + ΩfΩ'. The factorisation and the wave relations give

    XM = gM + Ωf·Ω'M = gM + ΩfF = gM + ΩP = 1,
    MX = Mg + MΩ·fΩ' = Mg + FfΩ' = Mg + PΩ' = 1,
    PXP = Pg·P + PΩ·f·Ω'P = PfP = f.

These are the three conjuncts of `inverse_of_feshbach_inverse`, and no inverse of M is assumed in it.

```lean
/-- Converse: if `f` inverts the Feshbach map with unit `P`, then `g + Ω f Ω'` is a two-sided
inverse of `M` and its `P` block is `f`. -/
theorem inverse_of_feshbach_inverse {P M g f : R} (hP : P * P = P)
    (hg : IsReducedInverse P M g) (hf : IsCornerInverse P (feshbachMap P M g) f) :
    (g + waveRight P M g * f * waveLeft P M g) * M = 1 ∧
      M * (g + waveRight P M g * f * waveLeft P M g) = 1 ∧
      P * (g + waveRight P M g * f * waveLeft P M g) * P = f := by
  obtain ⟨a, _, _, _⟩ := reduced_relations hP hg
  obtain ⟨p1, p2, e2, e1⟩ := wave_relations hP hg
  obtain ⟨f1, f2⟩ := wave_factorisation hP hg
  obtain ⟨hm, hl, hr⟩ := hf
  refine ⟨?_, ?_, ?_⟩
  · -- `Ω f Ω' M = Ω f F = Ω P = 1 - g M`
    linear_combination (norm := noncomm_ring)
      waveRight P M g * f * f2 + waveRight P M g * hl + e2
  · linear_combination (norm := noncomm_ring)
      f1 * f * waveLeft P M g + hr * waveLeft P M g + e1
  · linear_combination (norm := noncomm_ring)
      a * P + p1 * f * waveLeft P M g * P + P * f * p2 + hm
```

Now let G invert M and take f = PGP, which the main theorem allows. Then MX = 1 and GM = 1, so G = G(MX) = (GM)X = X, which is the argument behind `left_inv_eq_right_inv`. The result is

    G = g + Ω(PGP)Ω'.

```lean
/-- The full Green function in terms of its projected block: `G = g + Ω (P G P) Ω'`. -/
theorem green_from_projected {P M G g : R} (hP : P * P = P) (hg : IsReducedInverse P M g)
    (hGM : G * M = 1) (hMG : M * G = 1) :
    G = g + waveRight P M g * (P * G * P) * waveLeft P M g := by
  obtain ⟨_, h, _⟩ := inverse_of_feshbach_inverse hP hg (feshbach_formula hP hg hGM hMG)
  exact left_inv_eq_right_inv hGM h
```

The two directions combine into an equivalence. `IsUnit M` says that M has a two-sided inverse in the ring. Given P² = P and a reduced Green function g, this holds exactly when F has an inverse with unit P. The forward direction supplies PGP and the backward direction builds the unit from M and X.

```lean
/-- `M` is invertible exactly when the Feshbach map has an inverse with unit `P`. -/
theorem isUnit_iff_feshbach_invertible {P M g : R} (hP : P * P = P)
    (hg : IsReducedInverse P M g) :
    IsUnit M ↔ ∃ f, IsCornerInverse P (feshbachMap P M g) f := by
  constructor
  · rintro ⟨u, rfl⟩
    exact ⟨_, feshbach_formula hP hg u.inv_mul u.mul_inv⟩
  · rintro ⟨f, hf⟩
    obtain ⟨h1, h2, _⟩ := inverse_of_feshbach_inverse hP hg hf
    exact ⟨⟨M, _, h2, h1⟩, rfl⟩
```

Q: Operators are half the physics. I want states: a solution of the full problem should correspond to a solution in the model space.

A: States enter as `V`, a module over the ring, meaning an additive group on which ring elements act by `•`, compatibly with sums and products and with 1 acting as the identity. Column vectors under matrices are the plain example. If Mψ = 0, then

    ψ = (ΩP + gM)ψ = ΩPψ,    F·Pψ = MΩPψ = Mψ = 0.

The first equation is `hrec`. Conversely, if Pφ = φ and Fφ = 0, then

    M·Ωφ = Fφ = 0,    P·Ωφ = Pφ = φ.

So P sends solutions of Mψ = 0 to solutions of Fφ = 0, Ω sends model-space solutions back, and each round trip returns its starting vector. The condition Pφ = φ matters for the last equation: a nonzero φ with Pφ = 0 has Fφ = 0 and Ωφ = 0, so PΩφ ≠ φ. No inner product is present, and nothing is said about norms or orthogonality of the states.

```lean
/-- On any space of states, `M ψ = 0` gives `F P ψ = 0` and `Ω P ψ = ψ`; and `P φ = φ` with
`F φ = 0` gives `M Ω φ = 0` and `P Ω φ = φ`. -/
theorem kernel_correspondence {V : Type*} [AddCommGroup V] [Module R V] {P M g : R}
    (hP : P * P = P) (hg : IsReducedInverse P M g) :
    (∀ ψ : V, M • ψ = 0 →
      feshbachMap P M g • P • ψ = 0 ∧ waveRight P M g • P • ψ = ψ) ∧
    (∀ φ : V, P • φ = φ → feshbachMap P M g • φ = 0 →
      M • waveRight P M g • φ = 0 ∧ P • waveRight P M g • φ = φ) := by
  obtain ⟨p1, _, e2, _⟩ := wave_relations hP hg
  obtain ⟨f1, _⟩ := wave_factorisation hP hg
  constructor
  · intro ψ hψ
    -- the wave operator rebuilds `ψ` from its model-space part
    have hrec : waveRight P M g • P • ψ = ψ := by
      calc waveRight P M g • P • ψ = (waveRight P M g * P + g * M) • ψ := by
            simp only [add_smul, mul_smul, hψ, smul_zero, add_zero]
        _ = ψ := by rw [e2, one_smul]
    refine ⟨?_, hrec⟩
    rw [← f1, mul_smul, hrec, hψ]
  · intro φ hφ hF
    constructor
    · rw [← mul_smul, f1, hF]
    · rw [← mul_smul, p1, hφ]
```

Q: I still have not seen an energy or a Hamiltonian.

A: For those the ring `A` is an algebra over a commutative ring `K` of scalars, for instance the complex numbers, and M is `z • (1 : A) - H`. The scalar z can be moved through any product, so Pg = 0 and gP = 0 remove it from the coupling terms:

    PMg = z·Pg − PHg = −PHg,
    gMP = z·gP − gHP = −gHP,
    PMP = zP − PHP.

These are `h1`, `h2` and `h3`. Then PMg·MP = −PH·gMP = +PHgHP, where `h4` supplies the inner sign, and

    F = zP − PHP − PHgHP = zP − H_eff.

```lean
/-- For `M = z - H` the Feshbach map equals `z P - H_eff`. -/
theorem feshbachMap_resolvent {K A : Type*} [CommRing K] [Ring A] [Algebra K A]
    {z : K} {P H g : A} (hP : P * P = P) (hg : IsReducedInverse P (z • (1 : A) - H) g) :
    feshbachMap P (z • (1 : A) - H) g = z • P - effectiveHamiltonian P H g := by
  obtain ⟨a, b, _, _⟩ := reduced_relations hP hg
  -- the scalar `z` does not couple the two blocks
  have h1 : P * (z • (1 : A) - H) * g = -(P * H * g) := by
    rw [mul_sub, sub_mul, mul_smul_comm, mul_one, smul_mul_assoc, a, smul_zero, zero_sub]
  have h2 : g * (z • (1 : A) - H) * P = -(g * H * P) := by
    rw [mul_sub, sub_mul, mul_smul_comm, mul_one, smul_mul_assoc, b, smul_zero, zero_sub]
  have h3 : P * (z • (1 : A) - H) * P = z • P - P * H * P := by
    rw [mul_sub, sub_mul, mul_smul_comm, mul_one, smul_mul_assoc, hP]
  have h4 : P * H * g * (z • (1 : A) - H) * P = -(P * H * g * H * P) := by
    calc P * H * g * (z • (1 : A) - H) * P = P * H * (g * (z • (1 : A) - H) * P) := by
          simp only [mul_assoc]
      _ = -(P * H * g * H * P) := by
          rw [h2]
          simp only [mul_neg, mul_assoc]
  unfold feshbachMap effectiveHamiltonian
  rw [h3, h1, neg_mul, neg_mul, h4, neg_neg, sub_sub]
```

Rewriting the main theorem with this identity gives `projected_resolvent`: if P² = P, g is the reduced Green function for M = z − H, and G inverts z − H on both sides, then PGP is the inverse with unit P of zP − H_eff.

```lean
/-- If `G` inverts `z - H`, the projected resolvent `P G P` is the two-sided inverse, with
unit `P`, of `z P - H_eff`. -/
theorem projected_resolvent {K A : Type*} [CommRing K] [Ring A] [Algebra K A]
    {z : K} {P H G g : A} (hP : P * P = P) (hg : IsReducedInverse P (z • (1 : A) - H) g)
    (hGM : G * (z • (1 : A) - H) = 1) (hMG : (z • (1 : A) - H) * G = 1) :
    IsCornerInverse P (z • P - effectiveHamiltonian P H g) (P * G * P) := by
  have h := feshbach_formula hP hg hGM hMG
  rwa [feshbachMap_resolvent hP hg] at h
```

Q: My effective Hamiltonian depends on the energy. Yours has no z among its arguments.

A: The dependence sits in g. The hypothesis `hg` ties g to one value of z, and `effectiveHamiltonian P H g` is H_eff at that value. Every theorem is a statement at a fixed z. For a matrix H in an orthonormal basis, with P selecting some of the basis states, the term PHgHP is the correction of Löwdin partitioning if H is a configuration-interaction matrix, and the self-energy from the eliminated orbitals if H is a one-particle Hamiltonian. Both require the Q block of z − H to be invertible. A non-orthogonal basis with M = zS − H falls under the theorems for general M, but not under the two that name H_eff, which have the identity in place of S.

Q: What remains uncovered?

A: Unbounded operators with their domains do not form a ring, so they are not an instance as they stand. There is no topology, hence no limit z → E + i0, no analytic dependence on z, no resonance widths and no perturbation series for g. Three familiar consequences go beyond what the theorems state, and I give them without a formal proof: inverses with unit P are unique, H_eff is Hermitian for Hermitian H, orthogonal P and real z, and the state correspondence with M = z − H reads as the eigenvalue condition H_eff φ = zφ, nonlinear in z.

Q: With this many algebraic hypotheses I want a case where the blocks are actually coupled.

A: Take the real two-level matrices used earlier: P = diag(1, 0) and M with rows (3, 1) and (1, 1). The determinant is 2, so G has rows (1/2, −1/2) and (−1/2, 3/2). The Q block of M is the number 1, so g = diag(0, 1).

```lean
/-- Projector on the first level of a two-level system. -/
def twoLevelP : Matrix (Fin 2) (Fin 2) ℝ := !![1, 0; 0, 0]

/-- A real symmetric two-level matrix with coupling between the levels. -/
def twoLevelM : Matrix (Fin 2) (Fin 2) ℝ := !![3, 1; 1, 1]

/-- The matrix used as Green function in the two-level example. -/
def twoLevelG : Matrix (Fin 2) (Fin 2) ℝ := !![1 / 2, -1 / 2; -1 / 2, 3 / 2]

/-- The matrix used as reduced Green function in the two-level example. -/
def twoLevelReduced : Matrix (Fin 2) (Fin 2) ℝ := !![0, 0; 0, 1]
```

By hand, the P entry of F is 3 − 1·1·1 = 2 and the P entry of G is 1/2, whereas inverting PMP alone would give 1/3. The theorem `feshbach_formula_witness` states the four hypotheses of the main theorem for these matrices, together with F = diag(2, 0) and PGP = diag(1/2, 0). The proof computes Q = diag(0, 1), multiplies out the 2 × 2 products and compares them entry by entry.

```lean
/-- The two-level matrices meet all hypotheses of the Feshbach formula, with Feshbach map
`diag(2, 0)` and projected Green function `diag(1/2, 0)`. -/
theorem feshbach_formula_witness :
    twoLevelP * twoLevelP = twoLevelP ∧
      IsReducedInverse twoLevelP twoLevelM twoLevelReduced ∧
      twoLevelG * twoLevelM = 1 ∧ twoLevelM * twoLevelG = 1 ∧
      feshbachMap twoLevelP twoLevelM twoLevelReduced = !![2, 0; 0, 0] ∧
      twoLevelP * twoLevelG * twoLevelP = !![1 / 2, 0; 0, 0] := by
  have hQ : 1 - twoLevelP = !![0, 0; 0, 1] := by
    ext i j
    fin_cases i <;> fin_cases j <;> simp [twoLevelP]
  refine ⟨?_, ⟨?_, ?_, ?_⟩, ?_, ?_, ?_, ?_⟩
  all_goals (try rw [hQ])
  all_goals
    simp only [feshbachMap, twoLevelP, twoLevelM, twoLevelG, twoLevelReduced,
      Matrix.mul_fin_two]
  all_goals
    ext i j
    fin_cases i <;> fin_cases j <;> simp <;> norm_num

end

end FeshbachPartitioning
```

```lean
#print axioms FeshbachPartitioning.feshbach_formula
#print axioms FeshbachPartitioning.green_from_projected
#print axioms FeshbachPartitioning.kernel_correspondence
#print axioms FeshbachPartitioning.projected_resolvent
```

```
'FeshbachPartitioning.feshbach_formula' depends on axioms: [propext]
'FeshbachPartitioning.green_from_projected' depends on axioms: [propext]
'FeshbachPartitioning.kernel_correspondence' depends on axioms: [propext]
'FeshbachPartitioning.projected_resolvent' depends on axioms: [propext, Quot.sound]
```
